import Mathlib

/-!
# Core-level spectrum of an adsorbate on a metal: threshold weights and unscreened peak

A core electron is suddenly removed from an adatom on a metal at zero temperature. The core hole pulls the adatom's valence level below the Fermi level. Valence electrons do not interact, and they form N equivalent channels.

Near threshold, the levels of one channel are equally spaced, and the hole shifts them down by the fraction d of the spacing; d is also the screening charge per channel. Level 0 is the highest filled one. Apq (A10, A11, …) is the magnitude of the initial ground state's overlap with the final state in which an electron has moved from level −q to level p, divided by that with the final ground state.

For weak coupling to the metal, x is the energy above the lowest state with the hole, a the energy x of the unscreened state, and g = ND the half width at half maximum of its peak, where D is the valence level's half width.
-/

open Real

namespace CoreLevelSpectrumOfAnAdsorbate

/-- In one channel, the two states with an excitation energy of two level spacings have the total weight d²(d² + 1)/2 relative to the ground state with the hole. -/
theorem relative_weight_at_two_level_spacings (d A11 A20 : ℝ) (hd : 0 < d) (eA11 : A11 = d * (d + 1) / 2)
    (eA20 : A20 = d * (1 - d) / 2) :
    A11 ^ 2 + A20 ^ 2 = d ^ 2 * (d ^ 2 + 1) / 2 := by
  subst eA20 eA11
  ring

/-- In one channel, the four one-pair states and the single two-pair state at four level spacings have the total weight d²(d² + 1)(d² + 2)(d² + 3)/24 relative to the ground state with the hole. The two-pair state enters with the relative overlap A10·A21 − A11·A20, up to sign. -/
theorem relative_weight_at_four_level_spacings (d A10 A11 A13 A20 A21 A22 A31 A40 : ℝ) (hd : 0 < d) (eA10 : A10 = d)
    (eA11 : A11 = d * (d + 1) / 2) (eA13 : A13 = d * (d + 1) * (d + 2) * (d + 3) / 24)
    (eA20 : A20 = d * (1 - d) / 2) (eA21 : A21 = d * (d + 1) * (1 - d) / 3)
    (eA22 : A22 = d * (d + 1) * (d + 2) * (1 - d) / 8)
    (eA31 : A31 = d * (d + 1) * (1 - d) * (2 - d) / 8)
    (eA40 : A40 = d * (1 - d) * (2 - d) * (3 - d) / 24) :
    A40 ^ 2 + A31 ^ 2 + A22 ^ 2 + A13 ^ 2 + (A10 * A21 - A11 * A20) ^ 2 = d ^ 2 * (d ^ 2 + 1) * (d ^ 2 + 2) * (d ^ 2 + 3) / 24 := by
  subst eA40 eA31 eA22 eA21 eA20 eA13 eA11 eA10
  ring

/-- The derivative of arctan((x − a)/g)/π with respect to the energy x is the Lorentzian peak of the unscreened state, centred at a with half width g. -/
theorem deriv_arctan_eq_lorentzian_peak (x g a : ℝ) (hx : 0 < x) (hg : 0 < g) (ha : 0 < a) (hne : (x - a) ^ 2 + g ^ 2 ≠ 0) :
    deriv (fun x ↦ arctan ((x - a) / g) / π) x = g / π / ((x - a) ^ 2 + g ^ 2) := by
  have hder : HasDerivAt (fun x ↦ arctan ((x - a) / g) / π) _ x :=
    (((hasDerivAt_id' _).sub_const a).div_const g).arctan.div_const π
  rw [hder.deriv]
  field_simp
  ring

end CoreLevelSpectrumOfAnAdsorbate
